import Mathlib

/-!
# Effective diffusion of Ge adatoms across alternating dimer terraces of Si(001)

Dilute Ge adatoms diffuse on stepped Si(001), where terraces A and B alternate with period P. Dimer rows parallel the steps on A and cross them on B. The diffusion coefficients along and across the rows are a and b; f is A's width fraction, w the equilibrium density ratio A:B, and sr the inverse step permeability (0 for transparent steps). The period-averaged coefficients across and along the steps are taken as given:

D⊥ = 1/(W·(f/(w·b)+(1−f)/a+2·sr/P)),
D∥ = (f·w·a+(1−f)·b)/W, where W = f·w+1−f.

Gy is D∥, and pA is the fraction of adatoms on A. Hx and Hy are D⊥ and D∥ of the reference surface (f=1/2, w=1, sr=0). The factors mf and ms multiply a and b. In the activation-energy theorem alone, a and b are the activation energies along and across the rows, and x = 1/(k_B·T).
-/

open Real

namespace EffectiveDiffusionOfGeAdatomsAcross

/-- For equal widths, equal binding and transparent steps, D⊥ is the harmonic mean of a and b. -/
theorem reference_perpendicular_diffusion_eq_harmonic_mean (a b P Hx : ℝ) (ha : 0 < a) (hb : 0 < b) (hP : 0 < P)
    (hne : (1 / 2 * 1 + 1 - 1 / 2) * (1 / 2 / (1 * b) + (1 - 1 / 2) / a + 2 * 0 / P) ≠ 0)
    (eHx : Hx = 2 * a * b / (a + b)) :
    1 / ((1 / 2 * 1 + 1 - 1 / 2) * (1 / 2 / (1 * b) + (1 - 1 / 2) / a + 2 * 0 / P)) = Hx := by
  subst eHx
  field_simp
  ring

/-- For equal widths and equal binding, D∥ is the arithmetic mean of a and b. -/
theorem reference_parallel_diffusion_eq_arithmetic_mean (a b Hy : ℝ) (ha : 0 < a) (hb : 0 < b) (eHy : Hy = (a + b) / 2) :
    (1 / 2 * 1 * a + (1 - 1 / 2) * b) / (1 / 2 * 1 + 1 - 1 / 2) = Hy := by
  subst eHy
  ring

/-- For equal binding and transparent steps, D⊥·D∥ = a·b, whatever the width fraction f. -/
theorem perpendicular_times_parallel_diffusion_independent_of_widths (a b P f : ℝ) (ha : 0 < a) (hb : 0 < b) (hP : 0 < P) (hf : 0 < f)
    (hne : (f * 1 + 1 - f) * (f / (1 * b) + (1 - f) / a + 2 * 0 / P) ≠ 0)
    (hne1 : f * 1 + 1 - f ≠ 0) :
    1 / ((f * 1 + 1 - f) * (f / (1 * b) + (1 - f) / a + 2 * 0 / P)) * ((f * 1 * a + (1 - f) * b) / (f * 1 + 1 - f)) = a * b := by
  grind

/-- Multiplying a by mf and b by ms on the reference surface multiplies D∥ by (mf·a/b + ms)/(a/b + 1). -/
theorem parallel_factor_for_scaled_coefficients (a b mf ms Hy : ℝ) (ha : 0 < a) (hb : 0 < b) (hmf : 0 < mf) (hms : 0 < ms)
    (eHy : Hy = (a + b) / 2) :
    (mf * a + ms * b) / 2 / Hy = (mf * a / b + ms) / (a / b + 1) := by
  subst eHy
  field_simp

/-- Multiplying a by mf and b by ms on the reference surface multiplies D⊥ by mf·ms·(a/b + 1)/(mf·a/b + ms). -/
theorem perpendicular_factor_for_scaled_coefficients (a b mf ms Hx : ℝ) (ha : 0 < a) (hb : 0 < b) (hmf : 0 < mf) (hms : 0 < ms)
    (eHx : Hx = 2 * a * b / (a + b)) :
    2 * mf * a * ms * b / (mf * a + ms * b) / Hx = mf * ms * (a / b + 1) / (mf * a / b + ms) := by
  subst eHx
  field_simp

/-- For equal binding and width fraction f, D∥ is its reference value times 1 + η·(2f − 1), where η = (a/b − 1)/(a/b + 1). -/
theorem parallel_factor_for_unequal_widths (a b f Hy : ℝ) (ha : 0 < a) (hb : 0 < b) (hf : 0 < f) (hne : f * 1 + 1 - f ≠ 0)
    (eHy : Hy = (a + b) / 2) :
    (f * 1 * a + (1 - f) * b) / (f * 1 + 1 - f) / Hy = 1 + (a / b - 1) / (a / b + 1) * (2 * f - 1) := by
  subst eHy
  field_simp
  ring

/-- For equal widths and density ratio w, D∥ is its reference value times 2·(w·a/b + 1)/((1 + w)·(a/b + 1)). -/
theorem parallel_factor_for_unequal_binding (a b w Hy : ℝ) (ha : 0 < a) (hb : 0 < b) (hw : 0 < w) (hne : 1 / 2 * w + 1 - 1 / 2 ≠ 0)
    (eHy : Hy = (a + b) / 2) :
    (1 / 2 * w * a + (1 - 1 / 2) * b) / (1 / 2 * w + 1 - 1 / 2) / Hy = 2 * (w * a / b + 1) / ((1 + w) * (a / b + 1)) := by
  subst eHy
  grind

/-- For equal widths and equal binding, steps of inverse permeability sr multiply the reference value of D⊥ by 1/(1 + Hx·sr/(P/2)), where P/2 is the terrace width. -/
theorem perpendicular_factor_for_finite_step_permeability (a b sr P Hx : ℝ) (ha : 0 < a) (hb : 0 < b) (hsr : 0 < sr) (hP : 0 < P)
    (hne : (1 / 2 * 1 + 1 - 1 / 2) * (1 / 2 / (1 * b) + (1 - 1 / 2) / a + 2 * sr / P) ≠ 0)
    (eHx : Hx = 2 * a * b / (a + b)) :
    1 / ((1 / 2 * 1 + 1 - 1 / 2) * (1 / 2 / (1 * b) + (1 - 1 / 2) / a + 2 * sr / P)) / Hx = 1 / (1 + Hx * sr / (P / 2)) := by
  subst eHx
  field_simp
  ring

/-- With Arrhenius coefficients exp(−a·x) along the rows and exp(−b·x) across them, in units of their common prefactor, the apparent activation energy −d(ln D⊥)/dx of the reference surface is a weighted mean of the energies a and b. Each energy is weighted by the diffusion coefficient of the other direction. -/
theorem perpendicular_apparent_activation_energy (a b x : ℝ) (ha : 0 < a) (hb : 0 < b) (hx : 0 < x) :
    -deriv (fun x ↦ log (2 * exp ((-a) * x) * exp ((-b) * x) / (exp ((-a) * x) + exp ((-b) * x)))) x = (exp ((-b) * x) * a + exp ((-a) * x) * b) / (exp ((-a) * x) + exp ((-b) * x)) := by
  have hder : HasDerivAt (fun x ↦ log (2 * exp ((-a) * x) * exp ((-b) * x) / (exp ((-a) * x) + exp ((-b) * x)))) _ x :=
    (((((hasDerivAt_id' _).const_mul (-a)).exp.const_mul 2).fun_mul ((hasDerivAt_id' _).const_mul (-b)).exp).fun_div (((hasDerivAt_id' _).const_mul (-a)).exp.fun_add ((hasDerivAt_id' _).const_mul (-b)).exp) (by positivity)).log (by positivity)
  rw [hder.deriv]
  field_simp
  ring

/-- The anisotropy D∥/D⊥ of the reference surface is (1 + ρ)²/(4ρ), where ρ = a/b is the ratio of the diffusion coefficients along and across the rows. -/
theorem reference_anisotropy_in_terms_of_diffusion_ratio (a b Hx Hy : ℝ) (ha : 0 < a) (hb : 0 < b) (eHx : Hx = 2 * a * b / (a + b))
    (eHy : Hy = (a + b) / 2) :
    Hy / Hx = (1 + a / b) ^ 2 / (4 * a / b) := by
  subst eHy eHx
  field_simp
  ring

end EffectiveDiffusionOfGeAdatomsAcross
